import Mathlib

/-!
# Centre derivatives of a Gaussian overlap and of the London phase vector

Gaussian basis functions sit on centres A = (Ax, Ay, Az) and B = (Bx, By, Bz); atomic units are used. For two unnormalised s primitives with fixed exponents a, b > 0, put p = a + b and mu = ab/p. Rx, Ryy and Rz are the x, y and z components of A − B, and Rsq is the squared distance between the centres. The field-free overlap Sfree = (π/p)^(3/2) exp(−mu·Rsq), given by the Gaussian product theorem, is taken as a premise.

In a uniform magnetic field of flux density F = (Fx, Fy, Fz), a London function is a Gaussian on A multiplied by the phase exp(−i k·r), where r is the electron position and k = ½ F × A. The x and y components of k are (Fy·Az − Fz·Ay)/2 and (Fz·Ax − Fx·Az)/2.
-/

open Real

namespace CentreDerivativesOfAGaussianOverlap

/-- The derivative of the field-free overlap of two s primitives with respect to the centre coordinate Ax equals −2·mu·Rx·Sfree. -/
theorem field_free_overlap_centre_derivative (Ax Ay Az Bx By Bz a b Rx Ryy Rz Rsq mu p Sfree : ℝ) (ha : 0 < a) (hb : 0 < b)
    (eRx : Rx = Ax - Bx) (eRyy : Ryy = Ay - By) (eRz : Rz = Az - Bz)
    (eRsq : Rsq = Rx ^ 2 + Ryy ^ 2 + Rz ^ 2) (emu : mu = a * b / (a + b)) (ep : p = a + b)
    (eSfree : Sfree = (√(π / p)) ^ 3 * exp ((-mu) * Rsq)) :
    deriv (fun Ax ↦ (√(π / (a + b))) ^ 3 * exp ((-(a * b / (a + b))) * ((Ax - Bx) ^ 2 + (Ay - By) ^ 2 + (Az - Bz) ^ 2))) Ax = (-2) * mu * Rx * Sfree := by
  subst eSfree ep emu eRsq eRz eRyy eRx
  have hder : HasDerivAt (fun Ax ↦ (√(π / (a + b))) ^ 3 * exp ((-(a * b / (a + b))) * ((Ax - Bx) ^ 2 + (Ay - By) ^ 2 + (Az - Bz) ^ 2))) _ Ax :=
    ((((((hasDerivAt_id' _).sub_const Bx).fun_pow 2).add_const ((Ay - By) ^ 2)).add_const ((Az - Bz) ^ 2)).const_mul (-(a * b / (a + b)))).exp.const_mul ((√(π / (a + b))) ^ 3)
  rw [hder.deriv]
  ring

/-- The z component of the curl of the London phase vector k = ½ F × A, taken with respect to the centre A, equals the field component Fz. -/
theorem london_phase_vector_curl_z_eq_field_z (Ax Ay Az Fx Fy Fz : ℝ) :
    deriv (fun Ax ↦ (Fz * Ax - Fx * Az) / 2) Ax - deriv (fun Ay ↦ (Fy * Az - Fz * Ay) / 2) Ay = Fz := by
  have hder1 : HasDerivAt (fun Ax ↦ (Fz * Ax - Fx * Az) / 2) _ Ax :=
    (((hasDerivAt_id' _).const_mul Fz).sub_const (Fx * Az)).div_const 2
  have hder2 : HasDerivAt (fun Ay ↦ (Fy * Az - Fz * Ay) / 2) _ Ay :=
    (((hasDerivAt_id' _).const_mul Fz).const_sub (Fy * Az)).div_const 2
  rw [hder1.deriv, hder2.deriv]
  ring

end CentreDerivativesOfAGaussianOverlap
